import Mathlib

/-!
# Buried-channel MOSFET with a depleted surface: drain current and touching depletion regions

An n-type layer on a p-type substrate carries the current of a transistor. A depletion region below the gate oxide and another at the pn junction bound the neutral channel. The premises are uniform doping, the gradual-channel and depletion approximations, constant electron mobility, and a source connected to the substrate.

q is the elementary charge, s the permittivity of the silicon, n the donor density of the layer, p the acceptor density of the substrate, C the oxide capacitance per area and D the thickness of the n layer. b is the built-in voltage of the junction, and g is the flat-band voltage minus the gate voltage. w is the width of the junction depletion region inside the n layer, r = n/p, and t = s/C.
-/

open Real

namespace BuriedChannelMosfetWithADepleted

/-- At zero drain voltage, the closed expression for the drain current, taken without its prefactor (mobility times channel width over channel length), equals zero. -/
theorem drain_current_expression_zero_at_zero_drain_voltage (q s n p C b g D : ℝ) (hq : 0 < q) (hs : 0 < s) (hn : 0 < n) (hp : 0 < p) (hC : 0 < C)
    (hb : 0 < b) (hg : 0 < g) (hD : 0 < D) :
    q * n * (D + s / C) * 0 - 2 / 3 * √(2 * q * s * (n * p / (n + p))) * ((√(b + 0)) ^ 3 - (√b) ^ 3) - 2 * q * n * s / (3 * (2 * C ^ 2 / (q * s * n)) * C) * ((√(1 + 2 * C ^ 2 / (q * s * n) * (0 + g))) ^ 3 - (√(1 + 2 * C ^ 2 / (q * s * n) * g)) ^ 3) = 0 := by
  ring

/-- With the surface depletion region as wide as the rest of the layer, D − w, the voltage across the junction minus the depleting voltage at the surface, both in units of qn/(2s), is written out as a polynomial in w. -/
theorem touching_depletion_regions_voltage_difference_expansion (w D r t : ℝ) (hw : 0 < w) (hD : 0 < D) (hr : 0 < r) (ht : 0 < t) :
    (1 + r) * w ^ 2 - (D - w) ^ 2 - 2 * t * (D - w) = r * w ^ 2 + 2 * (D + t) * w - D ^ 2 - 2 * t * D := by
  ring

end BuriedChannelMosfetWithADepleted
